import Mathlib

/-!
# Curvature of an AlGaN/GaN stack on SiC: substrate surface strain and sensitivity to layer stiffness

A free substrate (biaxial modulus Ys, thickness ts) carries thin, bonded, linearly elastic AlN, GaN and AlGaN layers with total force per length Ff (tension positive). Its midplane strain is −Ff/(Ys·ts), and its Stoney curvature is 6Ff/(Ys·ts²).

A calibration wafer has GaN thickness 4d. Its curvature during GaN growth is fitted by c₀+p1·x+p2·(x²−2), where x = (GaN thickness)/d−2. Its curvatures with the AlGaN barrier complete are r5 before cooling and r6 after. The weights n1 (AlN) and n3 (AlGaN) are biaxial modulus times layer thickness, divided by that product for GaN of thickness d. Assuming GaN growth strain linear in height, a barrier coherent with the GaN, and equal thermal strain in all layers, a wafer with GaN thickness (4+u)d has the predicted curvature after cooling

κ = r6 + u·[p1 + p2·(u+4+2·n3) + (r6−r5)/(n1+4+n3)].
-/

open Real

namespace CurvatureOfAnAlganGanStack

/-- For a tensile layer force Ff, the strain at the coated surface of the substrate, which is the midplane strain minus the Stoney curvature times ts/2, equals −4Ff/(Ys·ts). -/
theorem substrate_surface_strain (Ys ts Ff : ℝ) (hYs : 0 < Ys) (hts : 0 < ts) (hFf : 0 < Ff) :
    (-Ff) / (Ys * ts) - 6 * Ff / (Ys * ts ^ 2) * (ts / 2) = (-4) * Ff / (Ys * ts) := by
  field_simp
  ring

/-- With all other quantities fixed, the derivative of the predicted curvature κ with respect to the AlGaN barrier weight n3 is 2u·p2 − u(r6 − r5)/(n1 + 4 + n3)². -/
theorem predicted_curvature_deriv_barrier_weight (n1 n3 u p1 p2 r5 r6 : ℝ) (hn1 : 0 < n1) (hn3 : 0 < n3) :
    deriv (fun n3 ↦ r6 + u * (p1 + p2 * (u + 4 + 2 * n3) + (r6 - r5) / (n1 + 4 + n3))) n3 = 2 * u * p2 - u * (r6 - r5) / (n1 + 4 + n3) ^ 2 := by
  have hder : HasDerivAt (fun n3 ↦ r6 + u * (p1 + p2 * (u + 4 + 2 * n3) + (r6 - r5) / (n1 + 4 + n3))) _ n3 :=
    (((((((hasDerivAt_id' _).const_mul 2).const_add (u + 4)).const_mul p2).const_add p1).fun_add ((hasDerivAt_const _ (r6 - r5)).fun_div ((hasDerivAt_id' _).const_add (n1 + 4)) (by positivity))).const_mul u).const_add r6
  rw [hder.deriv]
  ring

/-- With all other quantities fixed, the derivative of the predicted curvature κ with respect to the AlN layer weight n1 is −u(r6 − r5)/(n1 + 4 + n3)². -/
theorem predicted_curvature_deriv_aln_weight (n1 n3 u p1 p2 r5 r6 : ℝ) (hn1 : 0 < n1) (hn3 : 0 < n3) :
    deriv (fun n1 ↦ r6 + u * (p1 + p2 * (u + 4 + 2 * n3) + (r6 - r5) / (n1 + 4 + n3))) n1 = (-u) * (r6 - r5) / (n1 + 4 + n3) ^ 2 := by
  have hder : HasDerivAt (fun n1 ↦ r6 + u * (p1 + p2 * (u + 4 + 2 * n3) + (r6 - r5) / (n1 + 4 + n3))) _ n1 :=
    ((((hasDerivAt_const _ (r6 - r5)).fun_div (((hasDerivAt_id' _).add_const 4).add_const n3) (by positivity)).const_add (p1 + p2 * (u + 4 + 2 * n3))).const_mul u).const_add r6
  rw [hder.deriv]
  ring

end CurvatureOfAnAlganGanStack
